import Mathlib

/-!
# Quantum Cramér-Rao bound for an optical phase: photon number, loss and squeezing

A Mach-Zehnder interferometer with input ports a, b estimates a phase; the inverse quantum Fisher information bounds the variance from below. Each arm transmits a fraction et, and ε = (1−et)/et. N̄ is the mean total photon number, F0 the lossless information.

Fock input: x is the total photon number, y the number in b, and F0 = x+2(x−y)y.

Loss: x = N̄. For any real kap, weighting lost photons in the phase generator, the information is at most (1−kap·(1−et))²·F0 + kap²·et·(1−et)·x. Its inverse is at least 1/F0+ε/N̄.

Coherent light in a, squeezed vacuum in b: w = exp(−2r), with squeezing parameter r and mean squeezed photon number n. In the counting variance, y = n and x = N̄−3n, so x+2y is the mean coherent photon number. In the lower bound's slope, y = ε, u = n/N̄ and F0/N̄ = (1−u)/w+u.
-/

open Real

namespace QuantumCramRRaoBoundFor

/-- For a Fock input with x photons in total and y in port b, the lossless information per photon, (x + 2(x − y)y)/x, equals 1 + 2y − 2y²/x. -/
theorem fock_information_per_photon (x y : ℝ) (hx : 0 < x) (hy : 0 < y) :
    (x + 2 * (x - y) * y) / x = 1 + 2 * y - 2 * y ^ 2 / x := by
  field_simp
  ring

/-- The upper bound on the information with loss has zero derivative with respect to kap at kap = F0/((1 − et)·F0 + et·x), provided this denominator is nonzero. -/
theorem loss_bound_stationary_in_kap (x F0 et : ℝ) (hx : 0 < x) (hF0 : 0 < F0) (het : 0 < et)
    (hne : (1 - et) * F0 + et * x ≠ 0) :
    deriv (fun kap ↦ (1 - kap * (1 - et)) ^ 2 * F0 + kap ^ 2 * et * (1 - et) * x) (F0 / ((1 - et) * F0 + et * x)) = 0 := by
  have hder : HasDerivAt (fun kap ↦ (1 - kap * (1 - et)) ^ 2 * F0 + kap ^ 2 * et * (1 - et) * x) _ (F0 / ((1 - et) * F0 + et * x)) :=
    (((((hasDerivAt_id' _).mul_const (1 - et)).const_sub 1).fun_pow 2).mul_const F0).fun_add (((((hasDerivAt_id' _).fun_pow 2).mul_const et).mul_const (1 - et)).mul_const x)
  rw [hder.deriv]
  grind

/-- With the coherent-state value F0 = x, the lower bound 1/F0 + ε/x equals 1/(et·x), the inverse information of coherent light after loss. -/
theorem coherent_input_saturates_loss_bound (x et : ℝ) (hx : 0 < x) (het : 0 < et) :
    1 / x + (1 - et) / (et * x) = 1 / (et * x) := by
  field_simp
  ring

/-- For coherent light and squeezed vacuum with 0 < n < N̄/3, take the expressions for the variance and the slope of the mean of the output count difference at phase π/2. The variance divided by the squared slope equals ((N̄ − n)w + n + εN̄)/(N̄ − 2n)², where N̄ = x + 3y and n = y. -/
theorem squeezed_counting_variance_with_loss (x y w et : ℝ) (hx : 0 < x) (hy : 0 < y) (hw : 0 < w) (het : 0 < et)
    (hne : (et * (x + 2 * y - y)) ^ 2 ≠ 0) (hne1 : (x + 3 * y - 2 * y) ^ 2 ≠ 0) :
    (et ^ 2 * ((x + 2 * y) * w + y) + et * (1 - et) * (x + 3 * y)) / (et * (x + 2 * y - y)) ^ 2 = ((x + 3 * y - y) * w + y + (1 - et) / et * (x + 3 * y)) / (x + 3 * y - 2 * y) ^ 2 := by
  field_simp
  ring

/-- At fixed w and loss parameter y, the scaled lower bound on the phase variance, N̄/F0 + ε = 1/((1 − u)/w + u) + y, has derivative w(1 − w) with respect to the squeezed photon fraction u at u = 0. -/
theorem squeezed_lower_bound_slope_at_zero_fraction (y w : ℝ) (hy : 0 < y) (hw : 0 < w) (hne : (1 - 0) / w + 0 ≠ 0) :
    deriv (fun u ↦ 1 / ((1 - u) / w + u) + y) 0 = w * (1 - w) := by
  have hder : HasDerivAt (fun u ↦ 1 / ((1 - u) / w + u) + y) _ 0 :=
    ((hasDerivAt_const _ 1).fun_div ((((hasDerivAt_id' _).const_sub 1).div_const w).fun_add (hasDerivAt_id' _)) (by positivity)).add_const y
  rw [hder.deriv]
  field_simp
  ring

end QuantumCramRRaoBoundFor
